import Mathlib

/-!
# Energy denominators in phonon-assisted Auger recombination

In a direct-gap semiconductor with parabolic bands, two conduction electrons and a hole, all initially at k = 0, recombine with the help of one phonon. In the path considered, the phonon first scatters the hole; the Coulomb interaction then recombines this hole with one electron and sends the other electron to a wavevector of the same magnitude as the hole's. Here g is the band gap, w is the phonon energy ħω, and r is the electron mass divided by the hole mass. The final hot electron has kinetic energy g − w for phonon emission and g + w for absorption; the hole in the intermediate state has r times that energy. The energy denominator is the energy of the intermediate state minus that of the initial state, including the phonon energy gained or lost.
-/

open Real

namespace EnergyDenominatorsInPhononAssistedAuger

/-- For phonon emission, the energy denominator r(g − w) + w equals r g plus (1 − r)w. -/
theorem emission_denominator_eq_gap_part_add_phonon_part (w g r : ℝ) (hw : 0 < w) (hg : 0 < g) (hr : 0 < r) :
    r * (g - w) + w = r * g + (1 - r) * w := by
  ring

/-- For phonon absorption, the energy denominator r(g + w) − w equals r g minus (1 − r)w. -/
theorem absorption_denominator_eq_gap_part_sub_phonon_part (w g r : ℝ) (hw : 0 < w) (hg : 0 < g) (hr : 0 < r) :
    r * (g + w) - w = r * g - (1 - r) * w := by
  ring

end EnergyDenominatorsInPhononAssistedAuger
